import Mathlib

/-!
# United-atom minus separated-atom energy of one electron at two slightly unequal charges

One electron moves in the field of two fixed nuclei at distance R, treated non-relativistically in atomic units, without nuclear repulsion. Along a level, the electronic energy changes between the separated atoms and the united atom by W = E(R→0) − E(R→∞) = Zₕ²/(2n′²) − (Z₁+Z₂)²/(2n²). Here Z₁ and Z₂ are the nuclear charges, Zₕ is the charge holding the electron at large R, and n′ and n are the separated-atom and united-atom principal quantum numbers.

Starting from H₂⁺, one charge is raised or lowered by s > 0 while the other stays 1. The electron starts on the weaker charge, with parabolic quantum number n₁ = 0 and magnetic quantum number m = 0. For small s, node conservation gives n = 2n′, which is taken as a premise. In the theorems, nn stands for n′; both are algebraic identities for positive real s and nn.
-/

open Real

namespace UnitedAtomMinusSeparatedAtomEnergy

/-- With the electron starting on charge 1, united charge 2 + s and n = 2n′, the united-atom energy minus the separated-atom energy is W = −(4s + s²)/(8n′²). -/
theorem energy_difference_for_raised_charge (s nn : ℝ) (hs : 0 < s) (hnn : 0 < nn) :
    1 / (2 * nn ^ 2) - (2 + s) ^ 2 / (2 * (2 * nn) ^ 2) = (-(4 * s + s ^ 2)) / (8 * nn ^ 2) := by
  ring

/-- With the electron starting on charge 1 − s, united charge 2 − s and n = 2n′, the united-atom energy minus the separated-atom energy is W = −(4s − 3s²)/(8n′²). -/
theorem energy_difference_for_lowered_charge (s nn : ℝ) (hs : 0 < s) (hnn : 0 < nn) :
    (1 - s) ^ 2 / (2 * nn ^ 2) - (2 - s) ^ 2 / (2 * (2 * nn) ^ 2) = (-(4 * s - 3 * s ^ 2)) / (8 * nn ^ 2) := by
  ring

end UnitedAtomMinusSeparatedAtomEnergy
